import Mathlib

/-!
# Freezing of an ingot cooled from below

A melt at its melting temperature freezes upward from a crucible base resting on a cold plate. Heat flows only vertically, the base stores no heat, and material properties are constant. Quasi-steady conduction also neglects heat stored in the solid.

D is the melting temperature minus the plate temperature. The solid has density rr, thermal conductivity kk, specific heat cc and latent heat La per mass. hc is the joint conductance of base and contact (flux per temperature difference), and l = kk/hc is the thickness of solid with the same thermal resistance as both together. z is the height above the base, s the thickness of the solid, S its quasi-steady value at time t after freezing starts, and Hs the final ingot height. tfs is the quasi-steady freezing time to Hs, and dels an upper bound on the extra time due to heat stored in the solid.
-/

open Real

namespace FreezingOfAnIngotCooledFrom

/-- If the front position follows −l + √(l² + 2·kk·D·t/(rr·La)), its speed at time t is kk·D/(rr·La·(S + l)). -/
theorem front_speed_from_square_root_law (t l rr La kk D S : ℝ) (ht : 0 < t) (hl : 0 < l) (hrr : 0 < rr) (hLa : 0 < La)
    (hkk : 0 < kk) (hD : 0 < D) (hne : rr * La * (S + l) ≠ 0)
    (eS : S = (-l) + √(l ^ 2 + 2 * kk * D * t / (rr * La))) :
    deriv (fun t ↦ (-l) + √(l ^ 2 + 2 * kk * D * t / (rr * La))) t = kk * D / (rr * La * (S + l)) := by
  subst eS
  have hder : HasDerivAt (fun t ↦ (-l) + √(l ^ 2 + 2 * kk * D * t / (rr * La))) _ t :=
    (((((hasDerivAt_id' _).const_mul (2 * kk * D)).div_const (rr * La)).const_add (l ^ 2)).sqrt (by positivity)).const_add (-l)
  rw [hder.deriv]
  ring

/-- The quasi-steady time to freeze to half the height Hs, divided by the time tfs for the full height, is (Hs + 4·kk/hc)/(4·(Hs + 2·kk/hc)). -/
theorem half_height_fraction_of_freezing_time (Hs rr La kk hc D tfs : ℝ) (hHs : 0 < Hs) (hrr : 0 < rr) (hLa : 0 < La) (hkk : 0 < kk)
    (hhc : 0 < hc) (hD : 0 < D) (etfs : tfs = rr * La * (Hs / hc + Hs ^ 2 / (2 * kk)) / D) :
    rr * La * (Hs / 2 / hc + (Hs / 2) ^ 2 / (2 * kk)) / D / tfs = (Hs + 4 * kk / hc) / (4 * (Hs + 2 * kk / hc)) := by
  subst etfs
  field_simp
  ring

/-- In the quasi-steady profile, the temperature at height z lies D·(s − z)/(s + l) below the melting temperature. The derivative of this difference with respect to the solid thickness s, at fixed z, is D·(z + l)/(s + l)². -/
theorem deriv_quasi_steady_profile_wrt_solid_thickness (s z l D : ℝ) (hs : 0 < s) (hz : 0 < z) (hl : 0 < l) (hD : 0 < D) :
    deriv (fun s ↦ D * (s - z) / (s + l)) s = D * (z + l) / (s + l) ^ 2 := by
  have hder : HasDerivAt (fun s ↦ D * (s - z) / (s + l)) _ s :=
    (((hasDerivAt_id' _).sub_const z).const_mul D).fun_div ((hasDerivAt_id' _).add_const l) (by positivity)
  rw [hder.deriv]
  ring

/-- The bound dels = rr·cc·Hs²·(Hs + 3·l)/(6·kk·(Hs + l)), divided by the quasi-steady freezing time rr·La·Hs·(Hs + 2·l)/(2·kk·D), equals (cc·D/La)·Hs·(Hs + 3·l)/(3·(Hs + l)·(Hs + 2·l)). -/
theorem stored_heat_time_bound_relative_to_quasi_steady_time (l Hs rr La kk D cc dels : ℝ) (hl : 0 < l) (hHs : 0 < Hs) (hrr : 0 < rr) (hLa : 0 < La)
    (hkk : 0 < kk) (hD : 0 < D) (hcc : 0 < cc)
    (edels : dels = rr * cc * Hs ^ 2 * (Hs + 3 * l) / (6 * kk * (Hs + l))) :
    dels / (rr * La * Hs * (Hs + 2 * l) / (2 * kk * D)) = cc * D / La * Hs * (Hs + 3 * l) / (3 * (Hs + l) * (Hs + 2 * l)) := by
  subst edels
  field_simp
  ring

end FreezingOfAnIngotCooledFrom
